import Mathlib

/-!
# Quantum-momentum decoherence in a model of NaI

A model NaI molecule of reduced mass ms moves along its bond length x in time t on two uncoupled surfaces: a flat covalent one and an ionic one of constant slope g. Each component's density obeys a continuity equation, illustrated by fixed-width Gaussians with initial velocity u and constant amplitude b.

A trajectory's covalent population is r, with log-odds ln(r/(1−r)). In the coupled-trajectory approximation, the log-odds changes at the rate 2Q·g·t/(hb·ms), where hb is ħ and Q = −hb·∂ₓn/(2n) is the quantum momentum of the nuclear density n. Q is evaluated for an unnormalised Gaussian density, gauss, with centre x0 and standard deviation sg.

For two trajectories starting with equal momenta and r = 1/2, sg instead denotes their initial half-separation, ss their half-separation at time t, and yy the outer trajectory's log-odds.
-/

open Real

namespace QuantumMomentumDecoherenceInAModel

/-- The Gaussian density exp(−(x − u·t)²), carried with constant momentum ms·u, satisfies the continuity equation: its time derivative is minus the x-derivative of density times momentum over mass. -/
theorem uniformly_moving_gaussian_satisfies_continuity (x t u ms : ℝ) (hx : 0 < x) (ht : 0 < t) (hu : 0 < u) (hms : 0 < ms) :
    deriv (fun t ↦ exp (-(x - u * t) ^ 2)) t = -deriv (fun x ↦ exp (-(x - u * t) ^ 2) * (ms * u) / ms) x := by
  have hder1 : HasDerivAt (fun t ↦ exp (-(x - u * t) ^ 2)) _ t :=
    ((((hasDerivAt_id' _).const_mul u).const_sub x).fun_pow 2).fun_neg.exp
  have hder2 : HasDerivAt (fun x ↦ exp (-(x - u * t) ^ 2) * (ms * u) / ms) _ x :=
    ((((hasDerivAt_id' _).sub_const (u * t)).fun_pow 2).fun_neg.exp.mul_const (ms * u)).div_const ms
  rw [hder1.deriv, hder2.deriv]
  field_simp

/-- The Gaussian density b·exp(−(x − u·t + g·t²/(2·ms))²), whose centre moves under the constant force −g, satisfies the continuity equation with momentum ms·u − g·t. -/
theorem decelerated_gaussian_satisfies_continuity (x t u g ms b : ℝ) (hx : 0 < x) (ht : 0 < t) (hu : 0 < u) (hg : 0 < g) (hms : 0 < ms)
    (hb : 0 < b) :
    deriv (fun t ↦ b * exp (-(x - u * t + g * t ^ 2 / (2 * ms)) ^ 2)) t = -deriv (fun x ↦ b * exp (-(x - u * t + g * t ^ 2 / (2 * ms)) ^ 2) * (ms * u - g * t) / ms) x := by
  have hder1 : HasDerivAt (fun t ↦ b * exp (-(x - u * t + g * t ^ 2 / (2 * ms)) ^ 2)) _ t :=
    (((((hasDerivAt_id' _).const_mul u).const_sub x).fun_add ((((hasDerivAt_id' _).fun_pow 2).const_mul g).div_const (2 * ms))).fun_pow 2).fun_neg.exp.const_mul b
  have hder2 : HasDerivAt (fun x ↦ b * exp (-(x - u * t + g * t ^ 2 / (2 * ms)) ^ 2) * (ms * u - g * t) / ms) _ x :=
    ((((((hasDerivAt_id' _).sub_const (u * t)).add_const (g * t ^ 2 / (2 * ms))).fun_pow 2).fun_neg.exp.const_mul b).mul_const (ms * u - g * t)).div_const ms
  rw [hder1.deriv, hder2.deriv]
  field_simp
  ring

/-- The derivative of the log-odds ln(r/(1−r)) with respect to the population r is 1/(r·(1−r)). -/
theorem derivative_of_population_log_odds (r : ℝ) (hr : 0 < r) (hne : 1 - r ≠ 0) (hne1 : r * (1 - r) ≠ 0) :
    deriv (fun r ↦ log (r / (1 - r))) r = 1 / (r * (1 - r)) := by
  have hder : HasDerivAt (fun r ↦ log (r / (1 - r))) _ r :=
    ((hasDerivAt_id' _).fun_div ((hasDerivAt_id' _).const_sub 1) hne).log (by positivity)
  rw [hder.deriv]
  field_simp
  ring

/-- For a Gaussian density with centre x0 and standard deviation sg, the quantum momentum is hb·(x − x0)/(2·sg²). -/
theorem quantum_momentum_of_gaussian_is_linear (x x0 sg hb gauss : ℝ) (hx : 0 < x) (hx0 : 0 < x0) (hsg : 0 < sg) (hhb : 0 < hb)
    (egauss : gauss = exp ((-(x - x0) ^ 2) / (2 * sg ^ 2))) :
    (-hb) * deriv (fun x ↦ exp ((-(x - x0) ^ 2) / (2 * sg ^ 2))) x / (2 * gauss) = hb * (x - x0) / (2 * sg ^ 2) := by
  subst egauss
  have hder : HasDerivAt (fun x ↦ exp ((-(x - x0) ^ 2) / (2 * sg ^ 2))) _ x :=
    ((((hasDerivAt_id' _).sub_const x0).fun_pow 2).fun_neg.div_const (2 * sg ^ 2)).exp
  rw [hder.deriv]
  field_simp
  ring

/-- With the half-separation ss = sg·cosh(yy/2), the outer trajectory's log-odds yy = 2·arsinh(g·t²/(4·ms·sg)) has time derivative g·t/(ms·ss). -/
theorem outer_log_odds_satisfies_rate_equation (t g ms sg yy ss : ℝ) (ht : 0 < t) (hg : 0 < g) (hms : 0 < ms) (hsg : 0 < sg)
    (eyy : yy = 2 * arsinh (g * t ^ 2 / (4 * ms * sg))) (ess : ss = sg * cosh (yy / 2)) :
    deriv (fun t ↦ 2 * arsinh (g * t ^ 2 / (4 * ms * sg))) t = g * t / (ms * ss) := by
  subst ess eyy
  have hder : HasDerivAt (fun t ↦ 2 * arsinh (g * t ^ 2 / (4 * ms * sg))) _ t :=
    ((((hasDerivAt_id' _).fun_pow 2).const_mul g).div_const (4 * ms * sg)).arsinh.const_mul 2
  rw [hder.deriv]
  simp
  ring

end QuantumMomentumDecoherenceInAModel
